import Mathlib

/-!
# Choked flow of an ideal gas through an orifice: algebra at the critical pressure ratio

An ideal gas with constant heat capacities leaves a cylinder through a narrowing passage. The flow is modelled as quasi-steady, one-dimensional and isentropic, starting from rest at the cylinder's temperature T, density ρ and sound speed a. The symbol g is the heat capacity ratio c_p/c_v, physically greater than 1.

Where the pressure is r times the cylinder pressure, the local temperature obeys T_n/T = r^((g − 1)/g) and the local density ρ_n/ρ = r^(1/g). The local sound speed obeys a_n²/a² = T_n/T, and energy conservation gives the flow speed v through v²/a² = [2/(g − 1)](1 − T_n/T). The mass flux ρ_n·v is greatest at the critical pressure ratio r_c = (2/(g + 1))^(g/(g − 1)). Trc is T_n/T at r_c, taken by hypothesis to be 2/(g + 1). The theorems are algebraic steps that take these relations as given.
-/

open Real

namespace ChokedFlowOfAnIdealGas

/-- At the critical temperature ratio Trc = 2/(g + 1), the expression [2/(g − 1)](1 − Trc) for v²/a² equals Trc itself. -/
theorem critical_speed_ratio_squared_eq_temperature_ratio (g Trc : ℝ) (hg : 0 < g) (hne : g - 1 ≠ 0) (eTrc : Trc = 2 / (g + 1)) :
    2 / (g - 1) * (1 - Trc) = Trc := by
  subst eTrc
  field_simp
  ring

/-- At Trc = 2/(g + 1), the expression for the squared local Mach number v²/a_n², namely [2/(g − 1)](1 − Trc) divided by Trc, equals 1. -/
theorem critical_mach_number_squared_eq_one (g Trc : ℝ) (hg : 0 < g) (hne : g - 1 ≠ 0) (eTrc : Trc = 2 / (g + 1)) :
    2 / (g - 1) * (1 - Trc) / Trc = 1 := by
  subst eTrc
  field_simp
  ring

/-- The exponents of 2/(g + 1) in the critical density ratio ρ_n/ρ and in the critical speed ratio v/a, namely [g/(g − 1)](1/g) and 1/2, add up to (g + 1)/(2(g − 1)), the exponent in the choked mass flux. -/
theorem choked_mass_flux_exponent_sum (g : ℝ) (hg : 0 < g) (hne : g - 1 ≠ 0) (hne1 : 2 * (g - 1) ≠ 0) :
    g / (g - 1) * (1 / g) + 1 / 2 = (g + 1) / (2 * (g - 1)) := by
  field_simp
  ring

end ChokedFlowOfAnIdealGas
